import Mathlib

/-!
# Steps towards the dipole and quadrupole shielding factors of two-electron ions

A nonrelativistic 1s² ion with fixed point nucleus Z (atomic units) is perturbed by λrˡPₗ+μPₗ/rˡ⁺¹ per electron; r is the radius times Z, Pₗ a Legendre polynomial. Without repulsion, the orbital ψ₀ becomes ψ₀(1−λpPₗ−μqPₗ+λμχ), unnormalised. The angular average χ̄ obeys the radial equation (−½∇²+∂/∂r)χ̄ = −2/[l(l+1)] + (rˡq+p/rˡ⁺¹)/(2l+1). The density coefficient w = 2χ̄+2pq/(2l+1) is the angular-averaged λμ coefficient of (orbital/ψ₀)².

For l=1, where q=1, p1, chi1, w1 denote p, χ̄, w; for l=2, p2, q2, chi2, w2 denote p, q, χ̄, w.

Repulsion adds −(K₁+K₂)/Z² to the shielding factor; K₁ comes from w, K₂ from each electron carrying one perturbation. For l=2, sing sums the two singular terms of K₂'s radial integrand, and quot is (exp(−2r)−exp(−4r))/r.

Separately, s is an external point charge's distance from the nucleus, and t the z coordinate.
-/

open Real

namespace StepsTowardsTheDipoleAndQuadrupole

/-- For l = 1, with p1 = r²/2 + r and q = 1, the right-hand side of the radial equation for χ̄ equals r/3 − 5/6 + 1/(3r) for r > 0. -/
theorem dipole_radial_source_term (r p1 : ℝ) (hr : 0 < r) (ep1 : p1 = r ^ 2 / 2 + r) :
    (-1) + (r + p1 / r ^ 2) / 3 = r / 3 - 5 / 6 + 1 / (3 * r) := by
  subst ep1
  field_simp
  ring

/-- For l = 1, with chi1 = r²/6 − r/3 and p1 = r²/2 + r, the density coefficient 2·chi1 + 2·p1/3 equals w1 = 2r²/3. -/
theorem dipole_density_coefficient (r chi1 p1 w1 : ℝ) (hr : 0 < r) (echi1 : chi1 = r ^ 2 / 6 - r / 3)
    (ep1 : p1 = r ^ 2 / 2 + r) (ew1 : w1 = 2 * r ^ 2 / 3) :
    2 * chi1 + 2 * p1 / 3 = w1 := by
  subst ew1 ep1 echi1
  ring

/-- For l = 2, with p2 = r³/3 + r²/2 and q2 = 1/(3r) + 1/9, the right-hand side of the radial equation for χ̄ equals r²/45 + r/15 − 4/15 + 1/(10r) for r > 0. -/
theorem quadrupole_radial_source_term (r p2 q2 : ℝ) (hr : 0 < r) (ep2 : p2 = r ^ 3 / 3 + r ^ 2 / 2)
    (eq2 : q2 = 1 / (3 * r) + 1 / 9) :
    (-1) / 3 + (r ^ 2 * q2 + p2 / r ^ 3) / 5 = r ^ 2 / 45 + r / 15 - 4 / 15 + 1 / (10 * r) := by
  subst eq2 ep2
  field_simp
  ring

/-- For l = 2 and r > 0, with chi2 = r³/135 + r²/18 − r/10, p2 = r³/3 + r²/2 and q2 = 1/(3r) + 1/9, the density coefficient 2·chi2 + 2·p2·q2/5 equals w2 = 4r³/135 + 8r²/45 − 2r/15. -/
theorem quadrupole_density_coefficient (r chi2 p2 q2 w2 : ℝ) (hr : 0 < r) (echi2 : chi2 = r ^ 3 / 135 + r ^ 2 / 18 - r / 10)
    (ep2 : p2 = r ^ 3 / 3 + r ^ 2 / 2) (eq2 : q2 = 1 / (3 * r) + 1 / 9)
    (ew2 : w2 = 4 * r ^ 3 / 135 + 8 * r ^ 2 / 45 - 2 * r / 15) :
    2 * chi2 + 2 * p2 * q2 / 5 = w2 := by
  subst ew2 eq2 ep2 echi2
  field_simp
  ring

/-- For r > 0, the two singular terms in the quadrupole integrand of K₂ add up to −16 times the derivative of quot with respect to r, minus 80/3 times quot. -/
theorem singular_terms_eq_derivative_and_quotient (r quot sing : ℝ) (hr : 0 < r) (equot : quot = (exp ((-2) * r) - exp ((-4) * r)) / r)
    (esing : sing = 16 * (exp ((-2) * r) - exp ((-4) * r)) / r ^ 2 + (16 * exp ((-2) * r) - 112 * exp ((-4) * r)) / (3 * r)) :
    sing = (-16) * deriv (fun r ↦ (exp ((-2) * r) - exp ((-4) * r)) / r) r - 80 / 3 * quot := by
  subst esing equot
  have hder : HasDerivAt (fun r ↦ (exp ((-2) * r) - exp ((-4) * r)) / r) _ r :=
    (((hasDerivAt_id' _).const_mul (-2)).exp.fun_sub ((hasDerivAt_id' _).const_mul (-4)).exp).fun_div (hasDerivAt_id' _) (by positivity)
  rw [hder.deriv]
  field_simp
  ring

/-- A unit point charge at z = −s has the potential 1/(s + t) on the axis near the nucleus. Minus its derivative with respect to t at t = 0, the applied field at the nucleus, equals 1/s². -/
theorem point_charge_axial_field_at_nucleus (s : ℝ) (hs : 0 < s) (hne : s + 0 ≠ 0) :
    -deriv (fun t ↦ 1 / (s + t)) 0 = 1 / s ^ 2 := by
  have hder : HasDerivAt (fun t ↦ 1 / (s + t)) _ 0 :=
    (hasDerivAt_const _ 1).fun_div ((hasDerivAt_id' _).const_add s) (by positivity)
  rw [hder.deriv]
  ring

end StepsTowardsTheDipoleAndQuadrupole
